import Mathlib

/-!
# Strain sharing and misfit dislocations in an InGaN film on a GaN tile

A square InGaN film lies on a GaN tile of the same edge length LL, held flat but free to stretch in the plane. Strains are small, uniform in each layer and equal in both in-plane directions; elasticity is linear. Film and tile have biaxial moduli Mf and Ms and thicknesses tf and ts. The film's relaxed edge exceeds the tile's by fm·LL. The interface holds nn dislocations in each of two perpendicular directions, each taking up a length bb (the in-plane edge component of its Burgers vector) and costing a fixed energy ww per length. This leaves the mismatch d = fm − nn·bb/LL, shared between the film's compression ec and the tile's extension d − ec, both counted positive. The joint stiffness Mf·tf·Ms·ts/(Mf·tf + Ms·ts) is called Kc or KK. For a porous tile, rr is the ratio Ms/Mf.
-/

open Real

namespace StrainSharingAndMisfitDislocationsIn

/-- The elastic energy per area of film and tile equals Kc·d² plus a square term. The square term is zero when the film's compression is the fraction Ms·ts/(Mf·tf + Ms·ts) of the mismatch d. -/
theorem elastic_energy_eq_relaxed_energy_add_square (Mf Ms tf ts ec d Kc : ℝ) (hMf : 0 < Mf) (hMs : 0 < Ms) (htf : 0 < tf) (hts : 0 < ts)
    (hec : 0 < ec) (hd : 0 < d) (eKc : Kc = Mf * tf * Ms * ts / (Mf * tf + Ms * ts)) :
    Mf * tf * ec ^ 2 + Ms * ts * (d - ec) ^ 2 = Kc * d ^ 2 + (Mf * tf + Ms * ts) * (ec - Ms * ts * d / (Mf * tf + Ms * ts)) ^ 2 := by
  subst eKc
  field_simp
  ring

/-- The total energy with nn dislocations in each direction, minus that of the coherent state, equals 2·nn·LL·(ww − KK·bb·(fm − nn·bb/(2·LL))). Both energies are taken with the mismatch shared so that the elastic energy is lowest. -/
theorem energy_difference_dislocated_sub_coherent (fm bb LL ww KK nn : ℝ) (hfm : 0 < fm) (hbb : 0 < bb) (hLL : 0 < LL) (hww : 0 < ww)
    (hKK : 0 < KK) (hnn : 0 < nn) :
    LL ^ 2 * KK * (fm - nn * bb / LL) ^ 2 + 2 * nn * LL * ww - LL ^ 2 * KK * fm ^ 2 = 2 * nn * LL * (ww - KK * bb * (fm - nn * bb / (2 * LL))) := by
  field_simp
  ring

/-- A tile with rr times the film's modulus and thickness ts gives the same joint stiffness as a tile with the film's modulus and thickness rr·ts. -/
theorem joint_stiffness_porous_tile_eq_thinner_dense_tile (Mf tf ts rr : ℝ) (hMf : 0 < Mf) (htf : 0 < tf) (hts : 0 < ts) (hrr : 0 < rr) :
    Mf * tf * (rr * Mf) * ts / (Mf * tf + rr * Mf * ts) = Mf * tf * (rr * ts) / (tf + rr * ts) := by
  field_simp

end StrainSharingAndMisfitDislocationsIn
